import Mathlib

/-!
# Floating-gate potential and threshold drift in a memory cell

The floating gate of a memory cell couples to control gate, source and body through constant capacitances Cg, Cs, Cb with sum Ct. The terminal voltages are Vg, Vs, Vb; the floating gate has potential VF, charge Q and constant charge offset Q0. A constant electron current J onto it changes its charge from Qi to Qi − J·t in time t. A control-gate ramp starts at V1 with rate r. The threshold VT is the control-gate voltage that brings the floating gate to Vx, its potential at the reference drain current.

With a nonlinear channel charge b·Vn², the floating-gate potential Vn obeys Cl·Vn + b·Vn² = p. Cl is the sum of the constant capacitances, p the charge minus offset plus each terminal voltage times its capacitance.

For a current exponential in VF/v, with voltage scale v, J is the starting current, It the current at time t and Is the steady current under a ramp.
-/

open Real

namespace FloatingGatePotentialAndThresholdDrift

/-- With the stated floating-gate potential VF, the charges on the three capacitors add up to the floating-gate charge less its offset, Q − Q0. -/
theorem floating_gate_potential_satisfies_charge_balance (Cg Cs Cb Vg Vs Vb Q Q0 Ct VF : ℝ) (hCg : 0 < Cg) (hCs : 0 < Cs) (hCb : 0 < Cb)
    (eCt : Ct = Cg + Cs + Cb) (eVF : VF = (Q - Q0 + Cg * Vg + Cs * Vs + Cb * Vb) / Ct) :
    Cg * (VF - Vg) + Cs * (VF - Vs) + Cb * (VF - Vb) = Q - Q0 := by
  subst eVF eCt
  field_simp
  ring

/-- At fixed terminal voltages, a constant electron current J changes the floating-gate potential at the rate −J/Ct. -/
theorem floating_gate_potential_rate_at_fixed_terminals (Cg Cs Cb J t Vg Vs Vb Q0 Qi Ct : ℝ) (hCg : 0 < Cg) (hCs : 0 < Cs) (hCb : 0 < Cb)
    (hJ : 0 < J) (ht : 0 < t) (eCt : Ct = Cg + Cs + Cb) :
    deriv (fun t ↦ (Qi - J * t - Q0 + Cg * Vg + Cs * Vs + Cb * Vb) / (Cg + Cs + Cb)) t = (-J) / Ct := by
  subst eCt
  have hder : HasDerivAt (fun t ↦ (Qi - J * t - Q0 + Cg * Vg + Cs * Vs + Cb * Vb) / (Cg + Cs + Cb)) _ t :=
    (((((((hasDerivAt_id' _).const_mul J).const_sub Qi).sub_const Q0).add_const (Cg * Vg)).add_const (Cs * Vs)).add_const (Cb * Vb)).div_const (Cg + Cs + Cb)
  rw [hder.deriv]
  ring

/-- When the control-gate voltage rises at the constant rate r and a constant electron current J flows in, the floating-gate potential changes at the rate (Cg·r − J)/Ct. -/
theorem floating_gate_potential_rate_under_control_gate_ramp (Cg Cs Cb J t r Vs Vb Q0 Qi V1 Ct : ℝ) (hCg : 0 < Cg) (hCs : 0 < Cs) (hCb : 0 < Cb)
    (hJ : 0 < J) (ht : 0 < t) (hr : 0 < r) (eCt : Ct = Cg + Cs + Cb) :
    deriv (fun t ↦ (Qi - J * t - Q0 + Cg * (V1 + r * t) + Cs * Vs + Cb * Vb) / (Cg + Cs + Cb)) t = (Cg * r - J) / Ct := by
  subst eCt
  have hder : HasDerivAt (fun t ↦ (Qi - J * t - Q0 + Cg * (V1 + r * t) + Cs * Vs + Cb * Vb) / (Cg + Cs + Cb)) _ t :=
    (((((((hasDerivAt_id' _).const_mul J).const_sub Qi).sub_const Q0).fun_add ((((hasDerivAt_id' _).const_mul r).const_add V1).const_mul Cg)).add_const (Cs * Vs)).add_const (Cb * Vb)).div_const (Cg + Cs + Cb)
  rw [hder.deriv]
  ring

/-- With the control gate at the stated threshold voltage VT, the floating-gate potential equals Vx, whatever the stored charge Q. -/
theorem threshold_voltage_brings_floating_gate_to_reference_potential (Cg Cs Cb Vs Vb Q Q0 Vx Ct VT : ℝ) (hCg : 0 < Cg) (hCs : 0 < Cs) (hCb : 0 < Cb)
    (eCt : Ct = Cg + Cs + Cb) (eVT : VT = (Ct * Vx - Cs * Vs - Cb * Vb - (Q - Q0)) / Cg) :
    (Q - Q0 + Cg * VT + Cs * Vs + Cb * Vb) / (Cg + Cs + Cb) = Vx := by
  subst eVT eCt
  field_simp
  ring

/-- Under a constant electron current J, the threshold voltage rises at the rate J/Cg. -/
theorem threshold_drift_rate_is_current_over_control_gate_capacitance (Cg Cs Cb J t Vs Vb Q0 Qi Vx : ℝ) (hCg : 0 < Cg) (hCs : 0 < Cs) (hCb : 0 < Cb)
    (hJ : 0 < J) (ht : 0 < t) :
    deriv (fun t ↦ ((Cg + Cs + Cb) * Vx - Cs * Vs - Cb * Vb - (Qi - J * t - Q0)) / Cg) t = J / Cg := by
  have hder : HasDerivAt (fun t ↦ ((Cg + Cs + Cb) * Vx - Cs * Vs - Cb * Vb - (Qi - J * t - Q0)) / Cg) _ t :=
    (((((hasDerivAt_id' _).const_mul J).const_sub Qi).sub_const Q0).const_sub ((Cg + Cs + Cb) * Vx - Cs * Vs - Cb * Vb)).div_const Cg
  rw [hder.deriv]
  ring

/-- For a channel charge quadratic in the floating-gate potential, the derivative of the potential Vn with respect to p is the reciprocal of the differential capacitance Cl + 2·b·Vn. -/
theorem potential_response_with_quadratic_channel_charge (b Cl p Vn : ℝ) (hb : 0 < b) (hCl : 0 < Cl) (hp : 0 < p) (hne : Cl + 2 * b * Vn ≠ 0)
    (eVn : Vn = ((-Cl) + √(Cl ^ 2 + 4 * b * p)) / (2 * b)) :
    deriv (fun p ↦ ((-Cl) + √(Cl ^ 2 + 4 * b * p)) / (2 * b)) p = 1 / (Cl + 2 * b * Vn) := by
  subst eVn
  have hder : HasDerivAt (fun p ↦ ((-Cl) + √(Cl ^ 2 + 4 * b * p)) / (2 * b)) _ p :=
    (((((hasDerivAt_id' _).const_mul (4 * b)).const_add (Cl ^ 2)).sqrt (by positivity)).const_add (-Cl)).div_const (2 * b)
  rw [hder.deriv]
  grind

/-- The stated closed formula for the current under a control-gate ramp satisfies the rate equation dI/dt = I·(Is − I)/(v·Ct), where I has the value It at time t. -/
theorem ramp_current_satisfies_logistic_equation (Cg Cs Cb J t v Is Ct It : ℝ) (hCg : 0 < Cg) (hCs : 0 < Cs) (hCb : 0 < Cb) (hJ : 0 < J)
    (ht : 0 < t) (hv : 0 < v) (hIs : 0 < Is)
    (hne : 1 + (Is / J - 1) * exp ((-Is) * t / (v * Ct)) ≠ 0)
    (hne1 : 1 + (Is / J - 1) * exp ((-Is) * t / (v * (Cg + Cs + Cb))) ≠ 0)
    (eCt : Ct = Cg + Cs + Cb)
    (eIt : It = Is / (1 + (Is / J - 1) * exp ((-Is) * t / (v * Ct)))) :
    deriv (fun t ↦ Is / (1 + (Is / J - 1) * exp ((-Is) * t / (v * (Cg + Cs + Cb))))) t = It * (Is - It) / (v * Ct) := by
  subst eIt eCt
  have hder : HasDerivAt (fun t ↦ Is / (1 + (Is / J - 1) * exp ((-Is) * t / (v * (Cg + Cs + Cb))))) _ t :=
    (hasDerivAt_const _ Is).fun_div (((((hasDerivAt_id' _).const_mul (-Is)).div_const (v * (Cg + Cs + Cb))).exp.const_mul (Is / J - 1)).const_add 1) hne1
  rw [hder.deriv]
  grind

end FloatingGatePotentialAndThresholdDrift
